import Mathlib

/-!
# Bromine and scavenger profiles in an etching gap

Bromine, held at concentration c₀ at a tool, diffuses steadily with diffusivity D across a flat gap of width g. The workpiece opposite consumes it at the rate s·c per area. A dissolved scavenger destroys bromine at the rate k·c per volume, k constant, and one scavenger molecule is used up per bromine molecule.

With ℓ = √(D/k), x is the distance from the tool divided by ℓ, G = g/ℓ and b = sℓ/D. Dl stands for cosh G + b·sinh G, and ja for the workpiece's consumption rate per area times ℓ/(D·c₀). In the last theorem the destruction rate is q²·k·c, with ℓ unchanged.

For a bromine profile y = c/c₀, the scaled scavenger loss is 1 − y − b·y(G)·x. It is the drop in scavenger concentration from its tool value, times D_S/(D·c₀), where D_S is the scavenger's diffusivity and the workpiece neither consumes nor releases scavenger.
-/

open Real

namespace BromineAndScavengerProfilesInAn

/-- The bromine profile for the destruction rate k·c takes the value 1 at the tool, which is the concentration c₀. -/
theorem bromine_profile_at_tool (G b : ℝ) (hG : 0 < G) (hb : 0 < b) :
    (cosh (G - 0) + b * sinh (G - 0)) / (cosh G + b * sinh G) = 1 := by
  field_simp
  ring

/-- For the same profile, the scaled diffusive flux of bromine at the workpiece equals the scaled consumption rate there. -/
theorem bromine_flux_at_workpiece_eq_consumption (G b Dl ja : ℝ) (hG : 0 < G) (hb : 0 < b) (eDl : Dl = cosh G + b * sinh G)
    (eja : ja = b / Dl) :
    -deriv (fun x ↦ (cosh (G - x) + b * sinh (G - x)) / (cosh G + b * sinh G)) G = ja := by
  subst eja eDl
  have hder : HasDerivAt (fun x ↦ (cosh (G - x) + b * sinh (G - x)) / (cosh G + b * sinh G)) _ G :=
    (((hasDerivAt_id' _).const_sub G).cosh.fun_add (((hasDerivAt_id' _).const_sub G).sinh.const_mul b)).div_const (cosh G + b * sinh G)
  rw [hder.deriv]
  simp
  ring

/-- The scaled scavenger loss that belongs to this bromine profile has zero gradient at the workpiece. -/
theorem scavenger_loss_gradient_zero_at_workpiece (G b : ℝ) (hG : 0 < G) (hb : 0 < b) :
    deriv (fun x ↦ 1 - (cosh (G - x) + b * sinh (G - x)) / (cosh G + b * sinh G) - b / (cosh G + b * sinh G) * x) G = 0 := by
  have hder : HasDerivAt (fun x ↦ 1 - (cosh (G - x) + b * sinh (G - x)) / (cosh G + b * sinh G) - b / (cosh G + b * sinh G) * x) _ G :=
    (((((hasDerivAt_id' _).const_sub G).cosh.fun_add (((hasDerivAt_id' _).const_sub G).sinh.const_mul b)).div_const (cosh G + b * sinh G)).const_sub 1).fun_sub ((hasDerivAt_id' _).const_mul (b / (cosh G + b * sinh G)))
  rw [hder.deriv]
  simp
  ring

/-- With the destruction rate q²·k·c, the scaled scavenger loss also has zero gradient at the workpiece. -/
theorem scavenger_loss_gradient_zero_at_workpiece_of_scaled_rate (G b q : ℝ) (hG : 0 < G) (hb : 0 < b) (hq : 0 < q) :
    deriv (fun x ↦ 1 - (q * cosh (q * (G - x)) + b * sinh (q * (G - x))) / (q * cosh (q * G) + b * sinh (q * G)) - b * q / (q * cosh (q * G) + b * sinh (q * G)) * x) G = 0 := by
  have hder : HasDerivAt (fun x ↦ 1 - (q * cosh (q * (G - x)) + b * sinh (q * (G - x))) / (q * cosh (q * G) + b * sinh (q * G)) - b * q / (q * cosh (q * G) + b * sinh (q * G)) * x) _ G :=
    (((((((hasDerivAt_id' _).const_sub G).const_mul q).cosh.const_mul q).fun_add ((((hasDerivAt_id' _).const_sub G).const_mul q).sinh.const_mul b)).div_const (q * cosh (q * G) + b * sinh (q * G))).const_sub 1).fun_sub ((hasDerivAt_id' _).const_mul (b * q / (q * cosh (q * G) + b * sinh (q * G))))
  rw [hder.deriv]
  simp
  ring

end BromineAndScavengerProfilesInAn
